import Mathlib

/-!
# Extraordinary wave and hybrid resonances in a cold magnetised plasma

A cold, collisionless, quasi-neutral plasma of electrons and one species of singly charged ions sits in a magnetic field B. The extraordinary wave of frequency ω travels across B with its electric field perpendicular to B. With ω_pe the electron plasma frequency and ω_ce the electron cyclotron frequency (a positive magnitude), Xs = ω_pe²/ω², Ys = ω_ce/ω, Nq = ω_pe²/ω_ce² and u = ω/ω_ce. The electron-to-ion mass ratio is m, so the ion cyclotron frequency is m·ω_ce. Rr and Lr are the relative permittivities for fields rotating about B in the electrons' and in the ions' sense, and Sr is the diagonal element of the relative permittivity tensor perpendicular to B. The hybrid resonances lie at Sr = 0, a quadratic equation in u²; ssum and sprod are the sum and the product of its two roots.
-/

open Real

namespace ExtraordinaryWaveAndHybridResonancesIn

/-- In the permittivity for fields rotating in the electrons' sense, the separate electron and ion terms combine into a single fraction. -/
theorem electron_sense_permittivity_combines_species (Xs Ys m : ℝ) (hXs : 0 < Xs) (hYs : 0 < Ys) (hm : 0 < m) (hne : 1 - Ys ≠ 0)
    (hne1 : (1 - Ys) * (1 + m * Ys) ≠ 0) :
    1 - Xs / (1 - Ys) - m * Xs / (1 + m * Ys) = 1 - Xs * (1 + m) / ((1 - Ys) * (1 + m * Ys)) := by
  field_simp
  ring

/-- In the permittivity for fields rotating in the ions' sense, the separate electron and ion terms combine into a single fraction. -/
theorem ion_sense_permittivity_combines_species (Xs Ys m : ℝ) (hXs : 0 < Xs) (hYs : 0 < Ys) (hm : 0 < m) (hne : 1 - m * Ys ≠ 0)
    (hne1 : (1 + Ys) * (1 - m * Ys) ≠ 0) :
    1 - Xs / (1 + Ys) - m * Xs / (1 - m * Ys) = 1 - Xs * (1 + m) / ((1 + Ys) * (1 - m * Ys)) := by
  grind

/-- The mean of the two rotating-field permittivities Rr and Lr equals the perpendicular element Sr, written as a sum of electron and ion terms. -/
theorem mean_of_rotating_permittivities_eq_perpendicular (m Nq u Lr Rr Sr : ℝ) (hm : 0 < m) (hNq : 0 < Nq) (hu : 0 < u)
    (hne : (u + 1) * (u - m) ≠ 0) (hne1 : (u - 1) * (u + m) ≠ 0) (hne2 : u ^ 2 - 1 ≠ 0)
    (hne3 : u ^ 2 - m ^ 2 ≠ 0) (eLr : Lr = 1 - Nq * (1 + m) / ((u + 1) * (u - m)))
    (eRr : Rr = 1 - Nq * (1 + m) / ((u - 1) * (u + m)))
    (eSr : Sr = 1 - Nq / (u ^ 2 - 1) - m * Nq / (u ^ 2 - m ^ 2)) :
    (Rr + Lr) / 2 = Sr := by
  subst eSr eRr eLr
  grind

/-- Multiplied by (u² − 1)(u² − m²), the perpendicular permittivity Sr becomes the quadratic in u² with linear coefficient −ssum and constant term sprod. -/
theorem perpendicular_permittivity_numerator_is_hybrid_quadratic (m Nq u Sr sprod ssum : ℝ) (hm : 0 < m) (hNq : 0 < Nq) (hu : 0 < u) (hne : u ^ 2 - 1 ≠ 0)
    (hne1 : u ^ 2 - m ^ 2 ≠ 0) (eSr : Sr = 1 - Nq / (u ^ 2 - 1) - m * Nq / (u ^ 2 - m ^ 2))
    (esprod : sprod = m * (m + Nq * (1 + m))) (essum : ssum = 1 + m ^ 2 + Nq * (1 + m)) :
    (u ^ 2 - 1) * (u ^ 2 - m ^ 2) * Sr = u ^ 4 - ssum * u ^ 2 + sprod := by
  subst essum esprod eSr
  field_simp
  ring

/-- At u² = m, where ω² is the product of the electron and ion cyclotron frequencies, the hybrid quadratic takes the value −m(1 − m)². -/
theorem hybrid_quadratic_at_cyclotron_frequency_product (m Nq sprod ssum : ℝ) (hm : 0 < m) (hNq : 0 < Nq)
    (esprod : sprod = m * (m + Nq * (1 + m))) (essum : ssum = 1 + m ^ 2 + Nq * (1 + m)) :
    m ^ 2 - ssum * m + sprod = (-m) * (1 - m) ^ 2 := by
  subst essum esprod
  ring

/-- At Ys = 1, where the wave frequency equals the electron cyclotron frequency, the expression for the squared refractive index with immobile ions equals 2 − Xs. -/
theorem index_squared_at_electron_cyclotron_resonance_field (Xs : ℝ) (hXs : 0 < Xs) (hne : 1 - Xs - 1 ^ 2 ≠ 0) :
    1 - Xs * (1 - Xs) / (1 - Xs - 1 ^ 2) = 2 - Xs := by
  grind

end ExtraordinaryWaveAndHybridResonancesIn
